import Mathlib

/-!
# Free energy of a step nucleus on a ferroelectric domain wall

A flat 180° wall separates two ferroelectric domains with polarisations +P and −P. A uniform field Ef, held fixed, points along the polarisation of the growing domain. A nucleus of reversed polarisation, one lattice step b high, forms on the wall. Its free energy is the cost of its rim minus the field gain 2·P·Ef per reversed volume.

The wall energy per area is s, and the rim of a disc or of a general shape costs s per area. A rectangular nucleus has side u along the polar axis and side w across it. Its rim faces of length u cost s per area, those of length w cost q·s. A general shape of linear size ρ has perimeter p·ρ and area g·ρ². All these quantities are positive.
-/

open Real

namespace FreeEnergyOfAStepNucleus

/-- A disc-shaped nucleus of radius s/(2·P·Ef) has the free energy π·b·s²/(2·P·Ef). -/
theorem disc_free_energy_at_critical_radius (b s P Ef : ℝ) (hb : 0 < b) (hs : 0 < s) (hP : 0 < P) (hEf : 0 < Ef) :
    2 * π * (s / (2 * P * Ef)) * b * s - 2 * P * Ef * π * (s / (2 * P * Ef)) ^ 2 * b = π * b * s ^ 2 / (2 * P * Ef) := by
  field_simp
  ring

/-- If the side across the polar axis is s/(P·Ef), the derivative of the rectangular nucleus's free energy with respect to the side u along the axis is zero at every positive u. -/
theorem rectangle_free_energy_stationary_in_u (b s P Ef u q : ℝ) (hb : 0 < b) (hs : 0 < s) (hP : 0 < P) (hEf : 0 < Ef) (hu : 0 < u)
    (hq : 0 < q) :
    deriv (fun u ↦ 2 * b * s * (u + q * (s / (P * Ef))) - 2 * P * Ef * b * u * (s / (P * Ef))) u = 0 := by
  have hder : HasDerivAt (fun u ↦ 2 * b * s * (u + q * (s / (P * Ef))) - 2 * P * Ef * b * u * (s / (P * Ef))) _ u :=
    (((hasDerivAt_id' _).add_const (q * (s / (P * Ef)))).const_mul (2 * b * s)).fun_sub (((hasDerivAt_id' _).const_mul (2 * P * Ef * b)).mul_const (s / (P * Ef)))
  rw [hder.deriv]
  field_simp
  ring

/-- If the side along the polar axis is q·s/(P·Ef), the derivative of the rectangular nucleus's free energy with respect to the side w across the axis is zero at every positive w. -/
theorem rectangle_free_energy_stationary_in_w (b s P Ef w q : ℝ) (hb : 0 < b) (hs : 0 < s) (hP : 0 < P) (hEf : 0 < Ef) (hw : 0 < w)
    (hq : 0 < q) :
    deriv (fun w ↦ 2 * b * s * (q * s / (P * Ef) + q * w) - 2 * P * Ef * b * (q * s / (P * Ef)) * w) w = 0 := by
  have hder : HasDerivAt (fun w ↦ 2 * b * s * (q * s / (P * Ef) + q * w) - 2 * P * Ef * b * (q * s / (P * Ef)) * w) _ w :=
    ((((hasDerivAt_id' _).const_mul q).const_add (q * s / (P * Ef))).const_mul (2 * b * s)).fun_sub ((hasDerivAt_id' _).const_mul (2 * P * Ef * b * (q * s / (P * Ef))))
  rw [hder.deriv]
  field_simp
  ring

/-- A rectangular nucleus with side q·s/(P·Ef) along the polar axis and side s/(P·Ef) across it has the free energy 2·q·b·s²/(P·Ef). -/
theorem rectangle_free_energy_at_stationary_sides (b s P Ef q : ℝ) (hb : 0 < b) (hs : 0 < s) (hP : 0 < P) (hEf : 0 < Ef) (hq : 0 < q) :
    2 * b * s * (q * s / (P * Ef) + q * (s / (P * Ef))) - 2 * P * Ef * b * (q * s / (P * Ef)) * (s / (P * Ef)) = 2 * q * b * s ^ 2 / (P * Ef) := by
  field_simp
  ring

/-- A nucleus of general shape with linear size p·s/(4·P·Ef·g) has the free energy p²·b·s²/(8·g·P·Ef). -/
theorem general_shape_free_energy_at_critical_size (b s P Ef p g : ℝ) (hb : 0 < b) (hs : 0 < s) (hP : 0 < P) (hEf : 0 < Ef) (hp : 0 < p)
    (hg : 0 < g) :
    b * s * p * (p * s / (4 * P * Ef * g)) - 2 * P * Ef * b * g * (p * s / (4 * P * Ef * g)) ^ 2 = p ^ 2 * b * s ^ 2 / (8 * g * P * Ef) := by
  field_simp
  ring

end FreeEnergyOfAStepNucleus
